import Mathlib

/-!
# Active-to-passive oxidation of silicon: island barrier and apparent activation energy

Silicon in O₂ is etched to gaseous SiO below a threshold pressure p_c; above it, SiO₂ can grow. Assume ideal gases in molecular flow, no returning SiO, an internally equilibrated adsorbed layer, and constant sticking and evaporation coefficients.

A circular oxide island of radius R has Gibbs energy G = 2π·R·gg − π·R²·nn·th·lx. Here gg is the edge energy per length, nn the number of oxygen atoms per area, th = kT the surface's thermal energy, and lx = ln x, with x the adsorbed oxygen's activity relative to coexistence with oxide, unchanged by the island. For lx > 0 the critical radius is gg/(nn·th·lx).

With b = 1/kT and Hh the constant enthalpy per SiO molecule of ½Si(s) + ½SiO₂(s) ⇌ SiO(g), flux balance and the Clausius–Clapeyron equation give p_c = P·√(Hh·b)·exp(−Hh·b), with P independent of b. These expressions are taken as given.
-/

open Real

namespace ActiveToPassiveOxidationOfSilicon

/-- For positive th, gg, nn and lx, the Gibbs energy of an oxide island at the critical radius gg/(nn·th·lx), divided by the thermal energy th, equals π·nn·ℓ²/lx, where ℓ = gg/(nn·th) is the capillary length. -/
theorem island_gibbs_energy_at_critical_radius (th gg nn lx : ℝ) (hth : 0 < th) (hgg : 0 < gg) (hnn : 0 < nn) (hlx : 0 < lx) :
    (2 * π * (gg / (nn * th * lx)) * gg - π * (gg / (nn * th * lx)) ^ 2 * nn * th * lx) / th = π * nn * (gg / (nn * th)) ^ 2 / lx := by
  field_simp
  ring

/-- For positive b and Hh, the apparent activation energy −d ln(p_c/P)/db of the threshold p_c/P = √(Hh·b)·exp(−Hh·b) equals Hh − 1/(2b), the reaction enthalpy minus kT/2. -/
theorem apparent_activation_energy_of_threshold_pressure (b Hh : ℝ) (hb : 0 < b) (hHh : 0 < Hh) :
    -deriv (fun b ↦ log (√(Hh * b) * exp ((-Hh) * b))) b = Hh - 1 / (2 * b) := by
  have hder : HasDerivAt (fun b ↦ log (√(Hh * b) * exp ((-Hh) * b))) _ b :=
    ((((hasDerivAt_id' _).const_mul Hh).sqrt (by positivity)).fun_mul ((hasDerivAt_id' _).const_mul (-Hh)).exp).log (by positivity)
  rw [hder.deriv]
  field_simp
  rw [Real.sq_sqrt (by positivity)]
  ring

end ActiveToPassiveOxidationOfSilicon
